import Mathlib

/-!
# Self-heating of a metal line with temperature-dependent resistivity

A metal line of constant cross-section carries a steady direct current of density j and is heated by it above the ambient temperature Ta. Its temperature is uniform, its resistivity is linear in temperature, and the heat loss per unit length is proportional to the temperature rise. The rise above ambient is called x in the first theorem and D in the second. The temperature coefficient of resistivity is ar when referred to the temperature Tr, and a when referred to ambient. The constant b is the resistivity at ambient temperature times the cross-sectional area, divided by the heat loss per unit length and per unit of temperature rise.
-/

open Real

namespace SelfHeatingOfAMetalLine

/-- The resistivity at temperature Ta + x, relative to that at Tr, is the product of its value at ambient and a factor linear in the rise x. The temperature coefficient in this second factor is ar / (1 + ar (Ta − Tr)). -/
theorem resistivity_factor_rereferenced_to_ambient (Ta ar Tr x : ℝ) (hTa : 0 < Ta) (har : 0 < ar) (hTr : 0 < Tr) (hx : 0 < x)
    (hne : 1 + ar * (Ta - Tr) ≠ 0) :
    1 + ar * (Ta + x - Tr) = (1 + ar * (Ta - Tr)) * (1 + ar * x / (1 + ar * (Ta - Tr))) := by
  field_simp
  ring

/-- The temperature rise D = b j² / (1 − a b j²), with nonzero denominator, satisfies the steady-state balance of Joule heating and heat loss, b j² (1 + a D) = D. -/
theorem temperature_rise_satisfies_heat_balance (a b j D : ℝ) (ha : 0 < a) (hb : 0 < b) (hj : 0 < j) (hne : 1 - a * b * j ^ 2 ≠ 0)
    (eD : D = b * j ^ 2 / (1 - a * b * j ^ 2)) :
    b * j ^ 2 * (1 + a * D) = D := by
  subst eD
  grind

end SelfHeatingOfAMetalLine
